import Mathlib

/-!
# Deep acceptors in GaN: site filling and donor sensitivity

A GaN crystal in thermal equilibrium contains shallow donors and deep iron acceptors. The acceptor sites do not interact; each is either empty and neutral, or filled with one electron and negatively charged. An empty site has a microstates and a filled site b. The variable y is exp[(E_F − E_A)/(kT)], where E_F is the Fermi level, E_A the energy cost of filling a site, k the Boltzmann constant and T the temperature. The grand partition function of one site is a + b·y.

D is the donor density and A the acceptor density. Every donor is ionised and free carriers are left out of the charge balance, so D is also the density of filled acceptors and A − D that of empty ones. In this model, with Boltzmann statistics in the conduction band, the free-electron density is proportional to D/(A − D) at fixed temperature.
-/

open Real

namespace DeepAcceptorsInGanSiteFilling

/-- The derivative of the logarithm of the one-site grand partition function with respect to y, multiplied by y, equals y/(a/b + y). This is the probability that the acceptor site is filled. -/
theorem filled_probability_from_log_partition_function (y a b : ℝ) (hy : 0 < y) (ha : 0 < a) (hb : 0 < b) :
    y * deriv (fun y ↦ log (a + b * y)) y = y / (a / b + y) := by
  have hder : HasDerivAt (fun y ↦ log (a + b * y)) _ y :=
    (((hasDerivAt_id' _).const_mul b).const_add a).log (by positivity)
  rw [hder.deriv]
  field_simp

/-- At fixed acceptor density, the logarithmic derivative of the filled-to-empty acceptor ratio D/(A − D) with respect to ln D is A/(A − D). -/
theorem log_derivative_of_filled_to_empty_ratio_in_donor_density (D A : ℝ) (hD : 0 < D) (hA : 0 < A) (hne : D / (A - D) ≠ 0) (hne1 : A - D ≠ 0) :
    deriv (fun D ↦ D / (A - D)) D * D / (D / (A - D)) = A / (A - D) := by
  have hder : HasDerivAt (fun D ↦ D / (A - D)) _ D :=
    (hasDerivAt_id' _).fun_div ((hasDerivAt_id' _).const_sub A) hne1
  rw [hder.deriv]
  field_simp
  ring

end DeepAcceptorsInGanSiteFilling
